import Mathlib

/-!
# Jahn–Teller relaxation and effective repulsion at a silicon vacancy

A vacancy in silicon has four dangling orbitals, which form a filled a₁ level and three t₂ orbitals x, y, z. The nuclei are static. Q1 and Q2 are the tetragonal distortion coordinates, with elastic stiffness k in every charge state. The distortion changes the couplings within the x, y and z groups of neighbour pairs from −t to −(t + dx), −(t + dy) and −(t + dz), with g the coefficient linear in the distortion. This shifts the t₂ orbital energies by −2dx, −2dy and −2dz.

For n electrons in the z orbital, q is Q1 at Q2 = 0, f = 2g is the force per electron, es the orbital energy without distortion, u the repulsion of two electrons in this orbital, and Er the energy at q = nf/k. m is the chemical potential of the electrons.
-/

open Real

namespace JahnTellerRelaxationAndEffectiveRepulsion

/-- With two electrons in the z orbital, the elastic energy plus the level shifts is a paraboloid in Q1 and Q2. Its centre is at Q1 = 4g/k, Q2 = 0, and its lowest value is −4(2g)²/(2k). -/
theorem distortion_energy_two_electrons_same_orbital (g k Q1 Q2 dz : ℝ) (hg : 0 < g) (hk : 0 < k) (edz : dz = g * Q1) :
    k * (Q1 ^ 2 + Q2 ^ 2) / 2 - 4 * dz = k * ((Q1 - 4 * g / k) ^ 2 + Q2 ^ 2) / 2 - 4 * (2 * g) ^ 2 / (2 * k) := by
  subst edz
  field_simp
  ring

/-- With one electron in the x orbital and one in the y orbital, the elastic energy plus the level shifts is a paraboloid in Q1 and Q2. Its centre is at Q1 = −2g/k, Q2 = 0, and its lowest value is −(2g)²/(2k). -/
theorem distortion_energy_two_electrons_different_orbitals (g k Q1 Q2 dx dy : ℝ) (hg : 0 < g) (hk : 0 < k)
    (edx : dx = g * ((-Q1) / 2 + √3 * Q2 / 2)) (edy : dy = g * ((-Q1) / 2 - √3 * Q2 / 2)) :
    k * (Q1 ^ 2 + Q2 ^ 2) / 2 - 2 * dx - 2 * dy = k * ((Q1 + 2 * g / k) ^ 2 + Q2 ^ 2) / 2 - (2 * g) ^ 2 / (2 * k) := by
  subst edy edx
  field_simp
  ring

/-- The derivative of the energy of n electrons in one orbital with respect to the distortion q is zero at q = nf/k. -/
theorem energy_stationary_at_relaxed_distortion (f k u n es : ℝ) (hf : 0 < f) (hk : 0 < k) (hu : 0 < u) (hn : 0 < n) :
    deriv (fun q ↦ n * es + u * n * (n - 1) / 2 - n * f * q + k * q ^ 2 / 2) (n * f / k) = 0 := by
  have hder : HasDerivAt (fun q ↦ n * es + u * n * (n - 1) / 2 - n * f * q + k * q ^ 2 / 2) _ (n * f / k) :=
    (((hasDerivAt_id' _).const_mul (n * f)).const_sub (n * es + u * n * (n - 1) / 2)).fun_add ((((hasDerivAt_id' _).fun_pow 2).const_mul k).div_const 2)
  rw [hder.deriv]
  grind

/-- At the distortion nf/k, the energy of n electrons in one orbital is n·es + u·n(n − 1)/2 − n²f²/(2k). -/
theorem relaxed_energy_of_n_electrons (f k u n es Er : ℝ) (hf : 0 < f) (hk : 0 < k) (hu : 0 < u) (hn : 0 < n)
    (eEr : Er = n * es + u * n * (n - 1) / 2 - n * f * (n * f / k) + k * (n * f / k) ^ 2 / 2) :
    Er = n * es + u * n * (n - 1) / 2 - n ^ 2 * f ^ 2 / (2 * k) := by
  subst eEr
  field_simp
  ring

/-- At one common distortion q, the energies with zero and with two electrons in the orbital add up to u more than twice the energy with one electron. -/
theorem repulsion_at_common_fixed_distortion (f k u q es : ℝ) (hf : 0 < f) (hk : 0 < k) (hu : 0 < u) :
    0 * es + u * 0 * (0 - 1) / 2 - 0 * f * q + k * q ^ 2 / 2 + (2 * es + u * 2 * (2 - 1) / 2 - 2 * f * q + k * q ^ 2 / 2) - 2 * (1 * es + u * 1 * (1 - 1) / 2 - 1 * f * q + k * q ^ 2 / 2) = u := by
  ring

/-- With each charge state at its own distortion nf/k, the energies with zero and with two electrons in the orbital, minus twice the energy with one electron, give u − f²/k. -/
theorem effective_repulsion_with_relaxation (f k u es : ℝ) (hf : 0 < f) (hk : 0 < k) (hu : 0 < u) :
    0 * es + u * 0 * (0 - 1) / 2 - 0 * f * (0 * f / k) + k * (0 * f / k) ^ 2 / 2 + (2 * es + u * 2 * (2 - 1) / 2 - 2 * f * (2 * f / k) + k * (2 * f / k) ^ 2 / 2) - 2 * (1 * es + u * 1 * (1 - 1) / 2 - 1 * f * (1 * f / k) + k * (1 * f / k) ^ 2 / 2) = u - f ^ 2 / k := by
  field_simp
  ring

/-- Let each charge state be at its own distortion nf/k, and subtract m from its energy for each electron. The result for one electron equals the mean of the results for zero and two electrons, minus (u − f²/k)/2. -/
theorem one_electron_energy_relative_to_mean (f k u es m : ℝ) (hf : 0 < f) (hk : 0 < k) (hu : 0 < u) :
    1 * es + u * 1 * (1 - 1) / 2 - 1 * f * (1 * f / k) + k * (1 * f / k) ^ 2 / 2 - 1 * m = (0 * es + u * 0 * (0 - 1) / 2 - 0 * f * (0 * f / k) + k * (0 * f / k) ^ 2 / 2 - 0 * m + (2 * es + u * 2 * (2 - 1) / 2 - 2 * f * (2 * f / k) + k * (2 * f / k) ^ 2 / 2 - 2 * m)) / 2 - (u - f ^ 2 / k) / 2 := by
  field_simp
  ring

end JahnTellerRelaxationAndEffectiveRepulsion
